import Mathlib

/-!
# Screw dislocation beneath a surface layer: image fields and force

A straight screw dislocation lies along z in a crystal (y < 0, shear modulus muc), at depth d below a perfectly bonded layer of shear modulus mul and thickness hl, whose surface y = hl is traction-free. Both solids are isotropic and linear elastic, with no applied stress. x is the horizontal distance from the dislocation.

The displacement along z is b/2π (b: Burgers vector magnitude) times a sum of source strengths times angles. Each −arctan term is the angle about one source, measured from the vertical. m numbers the images above the free surface, at heights d + 2·m·hl.

The force per length, positive away from the surface, is muc·b²/(4πd) times the integral of (kk − s)/(1 − kk·s) over p from 0 to 1, with kk = (mul − muc)/(mul + muc) and s = p^(hl/d).
-/

open Real

namespace ScrewDislocationBeneathASurfaceLayer

/-- For a single interface without a free surface, let the crystal have an image of strength K = (mul − muc)/(mul + muc) at height d, and let the upper solid see the dislocation with strength 1 − K. The shear traction is then the same on both sides of y = 0, at every x > 0. -/
theorem traction_continuous_at_single_interface (x d muc mul : ℝ) (hx : 0 < x) (hd : 0 < d) (hmuc : 0 < muc) (hmul : 0 < mul)
    (hne : 0 + d ≠ 0) (hne1 : 0 - d ≠ 0) :
    muc * deriv (fun y ↦ (-arctan (x / (y + d))) + (mul - muc) / (mul + muc) * (-arctan (x / (y - d)))) 0 = mul * deriv (fun y ↦ (1 - (mul - muc) / (mul + muc)) * (-arctan (x / (y + d)))) 0 := by
  have hder1 : HasDerivAt (fun y ↦ (-arctan (x / (y + d))) + (mul - muc) / (mul + muc) * (-arctan (x / (y - d)))) _ 0 :=
    ((hasDerivAt_const _ x).fun_div ((hasDerivAt_id' _).add_const d) (by positivity)).arctan.fun_neg.fun_add (((hasDerivAt_const _ x).fun_div ((hasDerivAt_id' _).sub_const d) (by positivity)).arctan.fun_neg.const_mul ((mul - muc) / (mul + muc)))
  have hder2 : HasDerivAt (fun y ↦ (1 - (mul - muc) / (mul + muc)) * (-arctan (x / (y + d)))) _ 0 :=
    ((hasDerivAt_const _ x).fun_div ((hasDerivAt_id' _).add_const d) (by positivity)).arctan.fun_neg.const_mul (1 - (mul - muc) / (mul + muc))
  rw [hder1.deriv, hder2.deriv]
  field_simp
  ring

/-- At the free surface, the angle about the source at height −(d + 2(m − 1)·hl) and the angle about the image at height d + 2·m·hl have the same y-derivative. -/
theorem paired_sources_equal_angle_slope_at_free_surface (x d hl m : ℝ) (hx : 0 < x) (hd : 0 < d) (hhl : 0 < hl) (hm : 0 < m)
    (hne : hl + d + 2 * (m - 1) * hl ≠ 0) (hne1 : hl - d - 2 * m * hl ≠ 0) :
    deriv (fun y ↦ -arctan (x / (y + d + 2 * (m - 1) * hl))) hl = deriv (fun y ↦ -arctan (x / (y - d - 2 * m * hl))) hl := by
  have hder1 : HasDerivAt (fun y ↦ -arctan (x / (y + d + 2 * (m - 1) * hl))) _ hl :=
    ((hasDerivAt_const _ x).fun_div (((hasDerivAt_id' _).add_const d).add_const (2 * (m - 1) * hl)) (by positivity)).arctan.fun_neg
  have hder2 : HasDerivAt (fun y ↦ -arctan (x / (y - d - 2 * m * hl))) _ hl :=
    ((hasDerivAt_const _ x).fun_div (((hasDerivAt_id' _).sub_const d).sub_const (2 * m * hl)) (by positivity)).arctan.fun_neg
  rw [hder1.deriv, hder2.deriv]
  field_simp
  ring

/-- At the dislocation, the angle about image m has the x-derivative 1/(2(d + m·hl)), the inverse of the distance between the two. -/
theorem image_angle_slope_at_dislocation (d hl m : ℝ) (hd : 0 < d) (hhl : 0 < hl) (hm : 0 < m) (hne : (-d) - d - 2 * m * hl ≠ 0) :
    deriv (fun x ↦ -arctan (x / ((-d) - d - 2 * m * hl))) 0 = 1 / (2 * (d + m * hl)) := by
  have hder : HasDerivAt (fun x ↦ -arctan (x / ((-d) - d - 2 * m * hl))) _ 0 :=
    ((hasDerivAt_id' _).div_const ((-d) - d - 2 * m * hl)).arctan.fun_neg
  rw [hder.deriv]
  grind

/-- The term kk of the interface image and the term −(1 − kk²)·s/(1 − kk·s) of the images above the free surface add up to the force integrand (kk − s)/(1 − kk·s). -/
theorem force_integrand_over_one_denominator (s kk : ℝ) (hs : 0 < s) (hne : 1 - kk * s ≠ 0) :
    kk - (1 - kk ^ 2) * s / (1 - kk * s) = (kk - s) / (1 - kk * s) := by
  field_simp
  ring

/-- The derivative of the force integrand (kk − s)/(1 − kk·s) with respect to s is −(1 − kk²)/(1 − kk·s)². -/
theorem force_integrand_deriv_in_s (s kk : ℝ) (hs : 0 < s) (hne : 1 - kk * s ≠ 0) (hne1 : (1 - kk * s) ^ 2 ≠ 0) :
    deriv (fun s ↦ (kk - s) / (1 - kk * s)) s = (-(1 - kk ^ 2)) / (1 - kk * s) ^ 2 := by
  have hder : HasDerivAt (fun s ↦ (kk - s) / (1 - kk * s)) _ s :=
    ((hasDerivAt_id' _).const_sub kk).fun_div (((hasDerivAt_id' _).const_mul kk).const_sub 1) hne
  rw [hder.deriv]
  ring

end ScrewDislocationBeneathASurfaceLayer
